import Mathlib

/-!
# Kelvin probe over a metal particle: capacitance gradient and contact potential

A Kelvin probe with a paraboloidal tip is centred over a flat, disc-shaped Pt particle in one plane with a TiO₂ surface. Each surface element forms a parallel-plate capacitor with the tip across the local gap zq + rq²/(2·Rq), where zq is the gap at the apex, Rq the apex radius and rq the lateral distance from the tip axis.

Dq is the null voltage of the particle material minus that of the oxide. uq is the apex gap divided by the local gap at the particle's edge. A contrast is the null voltage read over the particle's centre minus that over bare oxide. In this model it is Dq·(1 − uq) when the force is nulled (AM) and Dq·(1 − uq²) when the force gradient is nulled (FM). Bq is the FM contrast as a variable.
-/

open Real

namespace KelvinProbeOverAMetalParticle

/-- The capacitance per area between tip and surface element, divided by ε₀, is the inverse of the local gap. Its derivative with respect to the apex gap is minus the inverse square of the local gap. -/
theorem deriv_inv_local_gap_wrt_apex_gap (Rq zq rq : ℝ) (hRq : 0 < Rq) (hzq : 0 < zq) (hrq : 0 < rq) :
    deriv (fun zq ↦ 1 / (zq + rq ^ 2 / (2 * Rq))) zq = (-1) / (zq + rq ^ 2 / (2 * Rq)) ^ 2 := by
  have hder : HasDerivAt (fun zq ↦ 1 / (zq + rq ^ 2 / (2 * Rq))) _ zq :=
    (hasDerivAt_const _ 1).fun_div ((hasDerivAt_id' _).add_const (rq ^ 2 / (2 * Rq))) (by positivity)
  rw [hder.deriv]
  ring

/-- The contact potential difference inferred from the two contrasts is the square of the AM contrast divided by twice the AM contrast minus the FM contrast. Its derivative with respect to the FM contrast, at fixed AM contrast and taken at the model's values, is 1/(1 − uq)². -/
theorem deriv_inferred_contact_potential_wrt_fm_contrast (Dq uq : ℝ) (hDq : 0 < Dq) (huq : 0 < uq)
    (hne : 2 * (Dq * (1 - uq)) - Dq * (1 - uq ^ 2) ≠ 0) (hne1 : (1 - uq) ^ 2 ≠ 0) :
    deriv (fun Bq ↦ (Dq * (1 - uq)) ^ 2 / (2 * (Dq * (1 - uq)) - Bq)) (Dq * (1 - uq ^ 2)) = 1 / (1 - uq) ^ 2 := by
  have hder : HasDerivAt (fun Bq ↦ (Dq * (1 - uq)) ^ 2 / (2 * (Dq * (1 - uq)) - Bq)) _ (Dq * (1 - uq ^ 2)) :=
    (hasDerivAt_const _ ((Dq * (1 - uq)) ^ 2)).fun_div ((hasDerivAt_id' _).const_sub (2 * (Dq * (1 - uq)))) (by positivity)
  rw [hder.deriv]
  grind

end KelvinProbeOverAMetalParticle
